import Mathlib

/-!
# Warren–Cowley parameter, pair probabilities and Laue intensity of a binary alloy

Two species, A and B, share a rigid lattice, one atom per site. The ensemble is statistically homogeneous: every site holds A with probability x and B with probability 1 − x, where 0 < x < 1. For two sites at a given separation, g is the joint probability that both hold A, so x − g is the probability of A on the first and B on the second. Their Warren–Cowley parameter, al, is defined as 1 − P(B on the second | A on the first)/(1 − x). The occupation number of a site is 1 for A and 0 for B. The scattering factors of A and B are fa and fb, here taken to be real. For single elastic scattering, the Laue intensity per site is x(1 − x)(fa − fb)². The theorems are algebraic identities between these quantities.
-/

open Real

namespace WarrenCowleyParameterPairProbabilitiesAnd

/-- The Warren–Cowley parameter, written with the conditional probability (x − g)/x, equals the covariance g − x² of the two occupation numbers divided by their common variance x(1 − x). -/
theorem warren_cowley_eq_covariance_div_variance (x g : ℝ) (hx : 0 < x) (hne : 1 - x ≠ 0) (hne1 : x * (1 - x) ≠ 0) :
    1 - (x - g) / x / (1 - x) = (g - x ^ 2) / (x * (1 - x)) := by
  field_simp
  ring

/-- With the AA pair probability written as x² + x(1 − x)·al, the AB pair probability, which is x minus the AA probability, equals x(1 − x)(1 − al). -/
theorem ab_pair_probability_from_warren_cowley (x al : ℝ) (hx : 0 < x) :
    x - (x ^ 2 + x * (1 - x) * al) = x * (1 - x) * (1 - al) := by
  ring

/-- With the AA pair probability written as x² + x(1 − x)·al, the BB pair probability, which is 1 − 2x plus the AA probability, equals (1 − x)² + x(1 − x)·al. -/
theorem bb_pair_probability_from_warren_cowley (x al : ℝ) (hx : 0 < x) :
    1 - 2 * x + (x ^ 2 + x * (1 - x) * al) = (1 - x) ^ 2 + x * (1 - x) * al := by
  ring

/-- For real scattering factors, the mean square of a site's scattering factor minus the square of its mean equals x(1 − x)(fa − fb)², the Laue intensity per site. -/
theorem scattering_factor_variance_eq_laue_intensity_per_site (x fa fb : ℝ) (hx : 0 < x) :
    x * fa ^ 2 + (1 - x) * fb ^ 2 - (x * fa + (1 - x) * fb) ^ 2 = x * (1 - x) * (fa - fb) ^ 2 := by
  ring

end WarrenCowleyParameterPairProbabilitiesAnd
